import Mathlib

/-!
# Early transfer at an elliptical conical intersection, with and without the geometric phase

Two electronic states couple linearly to two vibrations of equal mass M and frequency, forming a cone with slopes F(1+ε) and F(1−ε). The ellipticity ε, physically below 1, is ee. A packet proportional to r² exp(−r²/2w²) exp(ijφ), in polar coordinates r, φ, starts on the upper sheet. To leading order in time t, the lower sheet's population is C_j t²/τ², with τ = 2√2 Mw²/ħ and

C_j = (1+ε²)/(1−ε²) · [j² + 2ε²/(1−ε²)²].

This formula is taken as a premise. Chalf is C_j for j = 1/2, the lowest channel with the geometric phase. Czero is C_j for j = 0, the lowest channel when the phase is omitted (periodic nuclear amplitudes). Qfun is the expression 8ε²/(1+6ε²+ε⁴). The theorems are algebraic consequences of these formulas, for ε > 0 and ε² ≠ 1.
-/

open Real

namespace EarlyTransferAtAnEllipticalConical

/-- The early-transfer coefficient without the geometric phase (j = 0), divided by the nonzero coefficient with the phase (j = 1/2), equals 8ε²/(1+6ε²+ε⁴). -/
theorem transfer_coefficient_ratio_without_to_with_phase (ee Chalf Czero Qfun : ℝ) (hee : 0 < ee) (hne : 1 - ee ^ 2 ≠ 0)
    (hne1 : (1 - ee ^ 2) ^ 2 ≠ 0) (hne2 : Chalf ≠ 0)
    (eChalf : Chalf = (1 + ee ^ 2) / (1 - ee ^ 2) * ((1 / 2) ^ 2 + 2 * ee ^ 2 / (1 - ee ^ 2) ^ 2))
    (eCzero : Czero = (1 + ee ^ 2) / (1 - ee ^ 2) * (0 ^ 2 + 2 * ee ^ 2 / (1 - ee ^ 2) ^ 2))
    (eQfun : Qfun = 8 * ee ^ 2 / (1 + 6 * ee ^ 2 + ee ^ 4)) :
    Czero / Chalf = Qfun := by
  subst eQfun eCzero eChalf
  field_simp
  ring

/-- The early-transfer coefficient with the geometric phase (j = 1/2), minus the coefficient without it (j = 0), equals (1+ε²)/(4(1−ε²)). -/
theorem transfer_coefficient_difference_with_minus_without_phase (ee Chalf Czero : ℝ) (hee : 0 < ee) (hne : 1 - ee ^ 2 ≠ 0) (hne1 : (1 - ee ^ 2) ^ 2 ≠ 0)
    (hne2 : 4 * (1 - ee ^ 2) ≠ 0)
    (eChalf : Chalf = (1 + ee ^ 2) / (1 - ee ^ 2) * ((1 / 2) ^ 2 + 2 * ee ^ 2 / (1 - ee ^ 2) ^ 2))
    (eCzero : Czero = (1 + ee ^ 2) / (1 - ee ^ 2) * (0 ^ 2 + 2 * ee ^ 2 / (1 - ee ^ 2) ^ 2)) :
    Chalf - Czero = (1 + ee ^ 2) / (4 * (1 - ee ^ 2)) := by
  subst eCzero eChalf
  field_simp
  ring

end EarlyTransferAtAnEllipticalConical
